import Mathlib

/-!
# Steps in the derivation of the Bethe stopping formula

A fast, heavy, non-relativistic point charge excites an atom with fixed nucleus, in first Born approximation. Ms is the projectile mass, vs its speed, ms the electron mass, hb is ħ, and es is Z₁e², the projectile charge number times the squared elementary charge over 4πε₀. The projectile's wave number changes from k = Ms·vs/hb to kp. The momentum transfer is hb·q, and Q = hb²q²/(2·ms). Per unit squared inelastic form factor, the Born cross-section per solid angle is (kp/k)·(Ms/(2π·hb²))²·(4π·es/q²)², and dΩ/dq = 2πq/(k·kp). Exciting the energy En requires En ≤ hb·q·vs. An electron with velocity component w along the momentum transfer gains the energy Q + hb·q·w. Finally, ub = 2·ms·vs²/I, where I is the mean excitation energy; the Bethe stopping cross-section is proportional to (ln ub)/ub.
-/

open Real

namespace StepsInTheDerivationOfThe

/-- At the momentum transfer hb·q = 2·ms·(vs − w), the electron's energy gain per unit momentum transfer, hb·q/(2·ms) + w, equals the projectile speed vs. -/
theorem energy_gain_per_momentum_at_limiting_transfer (hb ms vs w : ℝ) (hhb : 0 < hb) (hms : 0 < ms) (hvs : 0 < vs) (hw : 0 < w) :
    hb * (2 * ms * (vs - w) / hb) / (2 * ms) + w = vs := by
  field_simp
  ring

/-- For ub > 0, the factor (ln ub)/ub of the Bethe stopping cross-section has the derivative (1 − ln ub)/ub² with respect to ub. -/
theorem derivative_of_bethe_energy_dependence (ub : ℝ) (hub : 0 < ub) :
    deriv (fun ub ↦ log ub / ub) ub = (1 - log ub) / ub ^ 2 := by
  have hder : HasDerivAt (fun ub ↦ log ub / ub) _ ub :=
    ((hasDerivAt_id' _).log (by positivity)).fun_div (hasDerivAt_id' _) (by positivity)
  rw [hder.deriv]
  field_simp

end StepsInTheDerivationOfThe
